import Mathlib

/-!
# Balancing etch lag with deposition lag in cyclic silicon etching

In cyclic silicon etching, polymer is deposited on the floor of a hole; the etch step first removes it, then etches silicon. A is the aspect ratio (depth over opening diameter), constant within a cycle. The rates of silicon etching, deposition and polymer removal fall with A by the factors 1 − aA, 1 − bA and 1 − cA (linear laws) or 1/(1 + aA), 1/(1 + bA) and 1/(1 + cA) (reciprocal laws). f is the fraction of the etch step spent removing polymer at A = 0; its balanced value is a/(a + b − c) = 1/(1 + rho), with rho = (b − c)/a. s is the removal rate over the deposition rate of polymer at A = 0. Depth per cycle is in units of the silicon etched in a full etch step at A = 0.
-/

open Real

namespace BalancingEtchLagWithDepositionLag

/-- Under the linear laws, the derivative of the depth per cycle with respect to A at A = 0 is −a + f(a + b − c). -/
theorem deriv_depth_per_cycle_at_zero (a b c f : ℝ) (ha : 0 < a) (hb : 0 < b) (hc : 0 < c) (hf : 0 < f) (hne : 1 - c * 0 ≠ 0) :
    deriv (fun A ↦ (1 - a * A) * (1 - f * (1 - b * A) / (1 - c * A))) 0 = (-a) + f * (a + b - c) := by
  have hder : HasDerivAt (fun A ↦ (1 - a * A) * (1 - f * (1 - b * A) / (1 - c * A))) _ 0 :=
    (((hasDerivAt_id' _).const_mul a).const_sub 1).fun_mul ((((((hasDerivAt_id' _).const_mul b).const_sub 1).const_mul f).fun_div (((hasDerivAt_id' _).const_mul c).const_sub 1) (by positivity)).const_sub 1)
  rw [hder.deriv]
  ring

/-- At A = 0 and balanced f, the depth per cycle divided by the total time of deposition and etch step, in units of the silicon etch rate, is rho/(1 + rho + s). -/
theorem balanced_speed_over_total_time (rho s : ℝ) (hrho : 0 < rho) (hs : 0 < s) :
    (1 - 1 / (1 + rho)) / (1 + s * (1 / (1 + rho))) = rho / (1 + rho + s) := by
  field_simp
  ring

/-- Under the linear laws with balanced f, the depth per cycle is (b − c)/(a + b − c), its value at A = 0, times 1 − a(a − c)A²/(1 − cA). -/
theorem balanced_depth_linear_laws (a b c A : ℝ) (ha : 0 < a) (hb : 0 < b) (hc : 0 < c) (hA : 0 < A) (hne : 1 - c * A ≠ 0)
    (hne1 : a + b - c ≠ 0) :
    (1 - a * A) * (1 - a / (a + b - c) * (1 - b * A) / (1 - c * A)) = (b - c) / (a + b - c) * (1 - a * (a - c) * A ^ 2 / (1 - c * A)) := by
  grind

/-- Under the linear laws, the relative rise in depth per cycle at balanced f, divided by the relative loss aA without deposition, is 1 at A = 1/(2c − a). -/
theorem inverted_lag_eq_unbalanced_lag (a c : ℝ) (ha : 0 < a) (hc : 0 < c) (hne : 1 - c * (1 / (2 * c - a)) ≠ 0)
    (hne1 : 2 * c - a ≠ 0) :
    (c - a) * (1 / (2 * c - a)) / (1 - c * (1 / (2 * c - a))) = 1 := by
  grind

/-- Under the linear laws with balanced f, the relative loss in depth per cycle at A = 1/b, where the deposition rate reaches zero, is a(a − c)/(b(b − c)). -/
theorem balanced_loss_where_deposition_stops (a b c : ℝ) (ha : 0 < a) (hb : 0 < b) (hc : 0 < c) (hne : 1 - c * (1 / b) ≠ 0)
    (hne1 : b * (b - c) ≠ 0) :
    a * (a - c) * (1 / b) ^ 2 / (1 - c * (1 / b)) = a * (a - c) / (b * (b - c)) := by
  field_simp

/-- Under the reciprocal laws with balanced f, the depth per cycle is (b − c)/(a + b − c), its value at A = 0, times 1 − abA²/((1 + aA)(1 + bA)). -/
theorem balanced_depth_reciprocal_laws (a b c A : ℝ) (ha : 0 < a) (hb : 0 < b) (hc : 0 < c) (hA : 0 < A) (hne : a + b - c ≠ 0) :
    (1 - a / (a + b - c) * (1 + c * A) / (1 + b * A)) / (1 + a * A) = (b - c) / (a + b - c) * (1 - a * b * A ^ 2 / ((1 + a * A) * (1 + b * A))) := by
  field_simp
  ring

/-- Under the linear laws, the derivative of the depth per cycle with respect to A at A = 0, divided by the depth per cycle there, is −a + (b − c)f/(1 − f). -/
theorem relative_slope_at_zero (a b c f : ℝ) (ha : 0 < a) (hb : 0 < b) (hc : 0 < c) (hf : 0 < f)
    (hne : (1 - a * 0) * (1 - f * (1 - b * 0) / (1 - c * 0)) ≠ 0) (hne1 : 1 - c * 0 ≠ 0)
    (hne2 : 1 - f ≠ 0) :
    deriv (fun A ↦ (1 - a * A) * (1 - f * (1 - b * A) / (1 - c * A))) 0 / ((1 - a * 0) * (1 - f * (1 - b * 0) / (1 - c * 0))) = (-a) + (b - c) * f / (1 - f) := by
  have hder : HasDerivAt (fun A ↦ (1 - a * A) * (1 - f * (1 - b * A) / (1 - c * A))) _ 0 :=
    (((hasDerivAt_id' _).const_mul a).const_sub 1).fun_mul ((((((hasDerivAt_id' _).const_mul b).const_sub 1).const_mul f).fun_div (((hasDerivAt_id' _).const_mul c).const_sub 1) (by positivity)).const_sub 1)
  rw [hder.deriv]
  grind

/-- For the relative slope −a + (b − c)f/(1 − f) of the depth per cycle at A = 0, f times the derivative with respect to f equals a(1 + a/(b − c)) at the balanced f. -/
theorem relative_slope_sensitivity_at_balance (a b c : ℝ) (ha : 0 < a) (hb : 0 < b) (hc : 0 < c) (hne : a + b - c ≠ 0)
    (hne1 : 1 - a / (a + b - c) ≠ 0) (hne2 : b - c ≠ 0) :
    a / (a + b - c) * deriv (fun f ↦ (-a) + (b - c) * f / (1 - f)) (a / (a + b - c)) = a * (1 + a / (b - c)) := by
  have hder : HasDerivAt (fun f ↦ (-a) + (b - c) * f / (1 - f)) _ (a / (a + b - c)) :=
    (((hasDerivAt_id' _).const_mul (b - c)).fun_div ((hasDerivAt_id' _).const_sub 1) (by positivity)).const_add (-a)
  rw [hder.deriv]
  grind

end BalancingEtchLagWithDepositionLag
